import Mathlib

/-!
# Bit capacity of a carry-skip adder with variable blocks

A carry-skip adder divides its bits into consecutive blocks, and a carry can skip a block through a multiplexer. Each bit stage and each multiplexer costs one unit of delay. For any two blocks, the sum of their lengths in bits and the difference of their position numbers is at most q, which limits the worst carry delay to q − 1 units. Adding these limits over blocks paired symmetrically about the middle gives an upper bound on the total number of bits. With an odd number of blocks, the three middle blocks are treated together. The number of blocks is 2p in the even case and 2p + 1 in the odd case. The theorems rewrite the two bounds, with p and q taken as positive real numbers.
-/

open Real

namespace BitCapacityOfACarrySkip

/-- For 2p blocks, the upper bound p(q − p) on the number of bits equals q²/4 minus the square of p − q/2. -/
theorem even_block_bit_bound_eq_completed_square (p q : ℝ) (hp : 0 < p) (hq : 0 < q) :
    p * (q - p) = q ^ 2 / 4 - (p - q / 2) ^ 2 := by
  ring

/-- For 2p + 1 blocks, the upper bound on the number of bits is the sum of (p − 1)(q − p − 2) for the outer pairs and (3q − 4)/2 for the three middle blocks. This sum equals (q² + 1)/4 minus the square of p − (q − 1)/2. -/
theorem odd_block_bit_bound_eq_completed_square (p q : ℝ) (hp : 0 < p) (hq : 0 < q) :
    (p - 1) * (q - p - 2) + (3 * q - 4) / 2 = (q ^ 2 + 1) / 4 - (p - (q - 1) / 2) ^ 2 := by
  ring

end BitCapacityOfACarrySkip
